import Mathlib

/-!
# Net interstitial balance and the interstitial share of the defect excess in annealed silicon

Implanted silicon anneals at fixed temperature. Only free interstitials (I) and vacancies (V) move, with constant diffusivities DIs and DVs. Reactions are local, and annihilation removes one I and one V. The equilibrium concentrations are cI and cV, and the free excesses over them are dI and δV. ixx and vxx are the second depth derivatives of dI and δV.

The net reaction rates are rr (free I–V recombination), sI and sV (capture of free I and V by traps and clusters), aI (free V annihilating bound I) and aV (free I annihilating bound V). The excesses change at these rates:

free I: DIs·ixx − rr − sI − aV
bound I: sI − aI
free V: DVs·vxx − rr − sV − aI
bound V: sV − aV

Define u = DIs·dI − DVs·δV. The last two theorems assume local I–V equilibrium, δV = cI·cV/(cI + dI) − cV, with dI > 0.
-/

open Real

namespace NetInterstitialBalanceAndTheInterstitial

/-- When the rates of change of free and bound vacancies are subtracted from those of free and bound interstitials, all reaction terms cancel. Only the diffusion terms DIs·ixx − DVs·vxx remain. -/
theorem reaction_rates_cancel_in_net_interstitial_balance (DIs DVs ixx vxx rr sI sV aI aV : ℝ) (hDIs : 0 < DIs) (hDVs : 0 < DVs) :
    DIs * ixx - rr - sI - aV + (sI - aI) - (DVs * vxx - rr - sV - aI) - (sV - aV) = DIs * ixx - DVs * vxx := by
  ring

/-- In local I–V equilibrium with a positive interstitial excess, the diffusivity-weighted difference u = DIs·dI − DVs·δV equals dI·(DIs + DVs·cV/(cI + dI)). -/
theorem weighted_excess_difference_in_local_equilibrium (DIs DVs dI cI cV : ℝ) (hDIs : 0 < DIs) (hDVs : 0 < DVs) (hdI : 0 < dI) (hcI : 0 < cI)
    (hcV : 0 < cV) :
    DIs * dI - DVs * (cI * cV / (cI + dI) - cV) = dI * (DIs + DVs * cV / (cI + dI)) := by
  field_simp
  ring

/-- In local I–V equilibrium with a positive interstitial excess and u ≠ 0, the interstitial share DIs·dI/u equals DIs·(cI + dI)/(DIs·(cI + dI) + DVs·cV). -/
theorem interstitial_share_in_local_equilibrium (DIs DVs dI cI cV : ℝ) (hDIs : 0 < DIs) (hDVs : 0 < DVs) (hdI : 0 < dI) (hcI : 0 < cI)
    (hcV : 0 < cV) (hne : DIs * dI - DVs * (cI * cV / (cI + dI) - cV) ≠ 0) :
    DIs * dI / (DIs * dI - DVs * (cI * cV / (cI + dI) - cV)) = DIs * (cI + dI) / (DIs * (cI + dI) + DVs * cV) := by
  grind

end NetInterstitialBalanceAndTheInterstitial
